import Mathlib

/-!
# Proof-mass motion in a one-bit force-feedback limit cycle

A proof mass on a spring of angular frequency w is driven, without damping or input acceleration, by a square-wave feedback force. The force per unit mass is +A for half of the period T, then −A for the other half. With time t counted from the start of the positive half, the displacement from the rest position during that half is x(t) = A/w² · (1 − cos(w(t − T/4))/cos(wT/4)).

For the sampled loop the spring is neglected. Each half cycle has m samples, and the displacement at sample n of the positive half, in units of A divided by the squared sampling rate, is xₙ = −n(m − n)/2. The controller forms the signal uₙ = xₙ + b(xₙ − xₙ₋₁), where b is the dimensionless lead gain.
-/

open Real

namespace ProofMassMotionInAOne

/-- The displacement given by the spring formula for the positive half is zero at t = T/2, when the force switches to negative, provided cos(wT/4) ≠ 0. -/
theorem displacement_zero_at_end_of_positive_half (A T w : ℝ) (hA : 0 < A) (hT : 0 < T) (hw : 0 < w) (hne : cos (w * T / 4) ≠ 0) :
    A / w ^ 2 * (1 - cos (w * (T / 2 - T / 4)) / cos (w * T / 4)) = 0 := by
  field_simp
  ring

/-- At sample n = m − 1 of the positive half, the controller signal equals (b(m − 3) − (m − 1))/2, in units of A divided by the squared sampling rate. -/
theorem controller_signal_at_last_sample_of_positive_half (b m : ℝ) (hb : 0 < b) (hm : 0 < m) :
    (-(m - 1)) * (m - (m - 1)) / 2 + b * ((-(m - 1)) * (m - (m - 1)) / 2 - (-(m - 2)) * (m - (m - 2)) / 2) = (b * (m - 3) - (m - 1)) / 2 := by
  ring

end ProofMassMotionInAOne
